import Mathlib

/-!
# Kirk effect: three-sheet model of the current-induced base

In an npn transistor with steady, one-dimensional flow, the collector (width Ws, permittivity ep, donor density N) holds a neutral induced base of width ws, then a hole-free space-charge layer of width ds = Ws − ws with fixed potential rise Us. Position x is measured from the original base–collector junction. Electrons (charge −qx, current density magnitude Jx) diffuse through the neutral base with coefficient Dx and cross the layer at saturated velocity vx. The layer's net charge density is −ss, where ss = Jx/vx − qx·N > 0. The three-sheet model puts charges per area −Q1, −ss·ds and Q1 + ss·ds at the layer's base-side edge, midplane and far edge. The induced base forms above the threshold current density J_K, at which Q1 reaches zero. The current ratios are mm = Jx/J_K and bb = qx·vx·N/J_K.
-/

open Real

namespace KirkEffectThreeSheetModelOf

/-- The potential gradients Q1/ep and (Q1 + ss·ds)/ep, each acting over a gap of width ds/2 between the sheets, give the total potential rise Q1·ds/ep + ss·ds²/(2·ep). -/
theorem three_sheet_potential_rise (ds ss ep Q1 : ℝ) (hds : 0 < ds) (hss : 0 < ss) (hep : 0 < ep) (hQ1 : 0 < Q1) :
    ds / 2 * (Q1 / ep + (Q1 + ss * ds) / ep) = Q1 * ds / ep + ss * ds ^ 2 / (2 * ep) := by
  ring

/-- When the space-charge layer fills the collector (ds = Ws), the value Q1 = ep·Us/Ws − ss·Ws/2 makes the three-sheet potential rise equal to Us. -/
theorem edge_charge_gives_fixed_potential_rise (Ws ss ep Us : ℝ) (hWs : 0 < Ws) (hss : 0 < ss) (hep : 0 < ep) (hUs : 0 < Us) :
    (ep * Us / Ws - ss * Ws / 2) * Ws / ep + ss * Ws ^ 2 / (2 * ep) = Us := by
  field_simp
  ring

/-- For a layer that fills the collector, Q1 = ep·Us/Ws − ss·Ws/2 is zero at the threshold value ss = 2·ep·Us/Ws². -/
theorem edge_charge_vanishes_at_threshold (Ws ep Us : ℝ) (hWs : 0 < Ws) (hep : 0 < ep) (hUs : 0 < Us) :
    ep * Us / Ws - 2 * ep * Us / Ws ^ 2 * Ws / 2 = 0 := by
  field_simp
  ring

/-- The potential Us·((x − ws)/ds)² of the continuous space-charge layer above threshold has the derivative (2·Us/ds)·(x − ws)/ds with respect to x. This derivative is minus the electric field. -/
theorem parabolic_potential_has_linear_gradient (x ws ds Us : ℝ) (hx : 0 < x) (hws : 0 < ws) (hds : 0 < ds) (hUs : 0 < Us) :
    deriv (fun x ↦ Us * ((x - ws) / ds) ^ 2) x = 2 * Us / ds * (x - ws) / ds := by
  have hder : HasDerivAt (fun x ↦ Us * ((x - ws) / ds) ^ 2) _ x :=
    ((((hasDerivAt_id' _).sub_const ws).div_const ds).fun_pow 2).const_mul Us
  rw [hder.deriv]
  ring

/-- For mm ≠ bb, the fraction (1 − bb)/(mm − bb), which is the expression for (ds/Ws)² above threshold, has the derivative (1 − mm)/(mm − bb)² with respect to bb at fixed mm. -/
theorem squared_width_ratio_derivative_in_doping_ratio (bb mm : ℝ) (hbb : 0 < bb) (hmm : 0 < mm) (hne : mm - bb ≠ 0) (hne1 : (mm - bb) ^ 2 ≠ 0) :
    deriv (fun bb ↦ (1 - bb) / (mm - bb)) bb = (1 - mm) / (mm - bb) ^ 2 := by
  have hder : HasDerivAt (fun bb ↦ (1 - bb) / (mm - bb)) _ bb :=
    ((hasDerivAt_id' _).const_sub 1).fun_div ((hasDerivAt_id' _).const_sub mm) hne
  rw [hder.deriv]
  ring

/-- For the linear electron density n(x) = Jx/(qx·vx) + Jx·(ws − x)/(qx·Dx) in the induced base, the magnitude of the diffusion current density, −qx·Dx·dn/dx, equals Jx. -/
theorem linear_electron_profile_carries_constant_current (x ws vx Dx qx Jx : ℝ) (hx : 0 < x) (hws : 0 < ws) (hvx : 0 < vx) (hDx : 0 < Dx)
    (hqx : 0 < qx) (hJx : 0 < Jx) :
    (-qx) * Dx * deriv (fun x ↦ Jx / (qx * vx) + Jx * (ws - x) / (qx * Dx)) x = Jx := by
  have hder : HasDerivAt (fun x ↦ Jx / (qx * vx) + Jx * (ws - x) / (qx * Dx)) _ x :=
    ((((hasDerivAt_id' _).const_sub ws).const_mul Jx).div_const (qx * Dx)).const_add (Jx / (qx * vx))
  rw [hder.deriv]
  field_simp

end KirkEffectThreeSheetModelOf
